import Mathlib

/-!
# Cyclic steady state of the magnification error of a heated EUV reticle

An EUV reticle, modelled as one thermal mode (heat capacity C, conductance G to a constant-temperature clamp), absorbs constant power P during exposures of length t1 and none during idle times t2. The period is Ts = t1 + t2. Its magnification error M is κ times its temperature rise, so tau·dM/dt + M equals Ms during exposure and 0 during idling, with time constant tau = C/G and saturation magnification Ms = κP/G. Time t counts from the start of exposure.

Mexp and Midle are M during exposure and idling. m0 is the interval's initial value: at t = 0 for exposure, at t = t1 for idling. In the cyclic steady state, up and dn denote M/Ms during exposure and idling respectively. The decay factors are aS = exp(−t1/tau), bS = exp(−t2/tau) and qS = exp(−Ts/tau).
-/

open Real

namespace CyclicSteadyStateOfTheMagnification

/-- The magnification during exposure, Mexp = Ms + (m0 − Ms)·exp(−t/tau), satisfies tau·dMexp/dt + Mexp = Ms. -/
theorem exposure_curve_solves_heating_equation (t tau Ms m0 Mexp : ℝ) (ht : 0 < t) (htau : 0 < tau) (hMs : 0 < Ms) (hm0 : 0 < m0)
    (eMexp : Mexp = Ms + (m0 - Ms) * exp ((-t) / tau)) :
    tau * deriv (fun t ↦ Ms + (m0 - Ms) * exp ((-t) / tau)) t + Mexp = Ms := by
  subst eMexp
  have hder : HasDerivAt (fun t ↦ Ms + (m0 - Ms) * exp ((-t) / tau)) _ t :=
    (((hasDerivAt_id' _).fun_neg.div_const tau).exp.const_mul (m0 - Ms)).const_add Ms
  rw [hder.deriv]
  field_simp
  ring

/-- At t = t1 the exposure curve equals a weighted mean of its initial value m0 and the saturation value Ms, with weights exp(−t1/tau) and 1 − exp(−t1/tau). -/
theorem end_of_exposure_value_is_weighted_mean (t1 tau Ms m0 : ℝ) (ht1 : 0 < t1) (htau : 0 < tau) (hMs : 0 < Ms) (hm0 : 0 < m0) :
    Ms + (m0 - Ms) * exp ((-t1) / tau) = exp ((-t1) / tau) * m0 + (1 - exp ((-t1) / tau)) * Ms := by
  ring

/-- The magnification during idling, Midle = m0·exp(−(t − t1)/tau), with m0 its value at the start of idling, satisfies tau·dMidle/dt = −Midle. -/
theorem idle_curve_solves_cooling_equation (t t1 tau m0 Midle : ℝ) (ht : 0 < t) (ht1 : 0 < t1) (htau : 0 < tau) (hm0 : 0 < m0)
    (eMidle : Midle = m0 * exp ((-(t - t1)) / tau)) :
    tau * deriv (fun t ↦ m0 * exp ((-(t - t1)) / tau)) t = -Midle := by
  subst eMidle
  have hder : HasDerivAt (fun t ↦ m0 * exp ((-(t - t1)) / tau)) _ t :=
    (((hasDerivAt_id' _).sub_const t1).fun_neg.div_const tau).exp.const_mul m0
  rw [hder.deriv]
  field_simp

/-- The exposure branch of the cyclic steady state, up = 1 − (1 − bS)·exp(−t/tau)/(1 − qS), satisfies tau·d(up)/dt + up = 1. -/
theorem cyclic_exposure_branch_solves_heating_equation (t t1 t2 tau bS Ts qS up : ℝ) (ht : 0 < t) (ht1 : 0 < t1) (ht2 : 0 < t2) (htau : 0 < tau)
    (hne : 1 - qS ≠ 0) (hne1 : 1 - exp ((-(t1 + t2)) / tau) ≠ 0)
    (ebS : bS = exp ((-t2) / tau)) (eTs : Ts = t1 + t2) (eqS : qS = exp ((-Ts) / tau))
    (eup : up = 1 - (1 - bS) * exp ((-t) / tau) / (1 - qS)) :
    tau * deriv (fun t ↦ 1 - (1 - exp ((-t2) / tau)) * exp ((-t) / tau) / (1 - exp ((-(t1 + t2)) / tau))) t + up = 1 := by
  subst eup eqS eTs ebS
  have hder : HasDerivAt (fun t ↦ 1 - (1 - exp ((-t2) / tau)) * exp ((-t) / tau) / (1 - exp ((-(t1 + t2)) / tau))) _ t :=
    ((((hasDerivAt_id' _).fun_neg.div_const tau).exp.const_mul (1 - exp ((-t2) / tau))).div_const (1 - exp ((-(t1 + t2)) / tau))).const_sub 1
  rw [hder.deriv]
  field_simp
  ring

/-- The idle branch of the cyclic steady state, dn = (1 − aS)·exp(−(t − t1)/tau)/(1 − qS), satisfies tau·d(dn)/dt = −dn. -/
theorem cyclic_idle_branch_solves_cooling_equation (t t1 t2 tau aS Ts qS dn : ℝ) (ht : 0 < t) (ht1 : 0 < t1) (ht2 : 0 < t2) (htau : 0 < tau)
    (hne : 1 - qS ≠ 0) (hne1 : 1 - exp ((-(t1 + t2)) / tau) ≠ 0)
    (eaS : aS = exp ((-t1) / tau)) (eTs : Ts = t1 + t2) (eqS : qS = exp ((-Ts) / tau))
    (edn : dn = (1 - aS) * exp ((-(t - t1)) / tau) / (1 - qS)) :
    tau * deriv (fun t ↦ (1 - exp ((-t1) / tau)) * exp ((-(t - t1)) / tau) / (1 - exp ((-(t1 + t2)) / tau))) t = -dn := by
  subst edn eqS eTs eaS
  have hder : HasDerivAt (fun t ↦ (1 - exp ((-t1) / tau)) * exp ((-(t - t1)) / tau) / (1 - exp ((-(t1 + t2)) / tau))) _ t :=
    ((((hasDerivAt_id' _).sub_const t1).fun_neg.div_const tau).exp.const_mul (1 - exp ((-t1) / tau))).div_const (1 - exp ((-(t1 + t2)) / tau))
  rw [hder.deriv]
  field_simp

/-- At the end of exposure, t = t1, the idle branch dn has the value (1 − aS)/(1 − qS). -/
theorem cyclic_idle_branch_at_end_of_exposure (t1 t2 tau aS Ts qS : ℝ) (ht1 : 0 < t1) (ht2 : 0 < t2) (htau : 0 < tau)
    (hne : 1 - exp ((-(t1 + t2)) / tau) ≠ 0) (hne1 : 1 - qS ≠ 0)
    (eaS : aS = exp ((-t1) / tau)) (eTs : Ts = t1 + t2) (eqS : qS = exp ((-Ts) / tau)) :
    (1 - exp ((-t1) / tau)) * exp ((-(t1 - t1)) / tau) / (1 - exp ((-(t1 + t2)) / tau)) = (1 - aS) / (1 - qS) := by
  subst eqS eTs eaS
  norm_num

/-- At the end of the cycle, t = Ts, the idle branch dn has the value bS·(1 − aS)/(1 − qS). -/
theorem cyclic_idle_branch_at_end_of_cycle (t1 t2 tau Ts aS bS qS : ℝ) (ht1 : 0 < t1) (ht2 : 0 < t2) (htau : 0 < tau)
    (hne : 1 - exp ((-(t1 + t2)) / tau) ≠ 0) (hne1 : 1 - qS ≠ 0) (eTs : Ts = t1 + t2)
    (eaS : aS = exp ((-t1) / tau)) (ebS : bS = exp ((-t2) / tau))
    (eqS : qS = exp ((-Ts) / tau)) :
    (1 - exp ((-t1) / tau)) * exp ((-(Ts - t1)) / tau) / (1 - exp ((-(t1 + t2)) / tau)) = bS * (1 - aS) / (1 - qS) := by
  subst eqS ebS eaS eTs
  ring

/-- Between t = 0 and t = t1, the exposure branch up, the magnification in units of Ms, changes by (1 − aS)(1 − bS)/(1 − qS). -/
theorem cyclic_magnification_swing_over_exposure (t1 t2 tau aS bS Ts qS : ℝ) (ht1 : 0 < t1) (ht2 : 0 < t2) (htau : 0 < tau)
    (hne : 1 - exp ((-(t1 + t2)) / tau) ≠ 0) (hne1 : 1 - qS ≠ 0)
    (eaS : aS = exp ((-t1) / tau)) (ebS : bS = exp ((-t2) / tau)) (eTs : Ts = t1 + t2)
    (eqS : qS = exp ((-Ts) / tau)) :
    1 - (1 - exp ((-t2) / tau)) * exp ((-t1) / tau) / (1 - exp ((-(t1 + t2)) / tau)) - (1 - (1 - exp ((-t2) / tau)) * exp ((-0) / tau) / (1 - exp ((-(t1 + t2)) / tau))) = (1 - aS) * (1 - bS) / (1 - qS) := by
  subst eqS eTs ebS eaS
  simp
  ring

end CyclicSteadyStateOfTheMagnification
